# The two poles and the gap of the half-filled Hubbard-I Green's function

In a half-filled band with an on-site repulsion \(U\), an electron that hops onto a site pays a different energy according to whether an electron of opposite spin is already there. The question is whether this splits the band in two, and how wide a gap it leaves. The Hubbard-I approximation gives an explicit answer, mode by mode.

```lean
import Mathlib

open Set

namespace HubbardTwoPole

noncomputable section
```

## From two equations of motion to one denominator

Take a band whose density of states is symmetric about the on-site level, so that, within the Hubbard-I approximation, a chemical potential \(U/2\) above that level gives half filling. Let \(e\) be the band energy of a mode, measured from the on-site level, and \(w\) a complex frequency, measured from the chemical potential. Let \(G\) be the mode's Green's function, and \(F\) the function in which the annihilator \(c_\sigma\) is replaced by the composite operator \((2n_{-\sigma}-1)c_\sigma\). The closed equations are

\[
wG = 1 + eG + \tfrac U2 F, \qquad wF = \tfrac U2 G .
\]

The second is where the approximation enters: hopping terms are decoupled. What remains of them vanishes at half filling without magnetic or charge order, and so does the constant term that would correspond to the 1 in the first equation, because \(\langle 2n_{-\sigma}-1\rangle=0\). This closure is assumed here, not derived from a Hamiltonian.

Multiplying the first equation by \(w\) and inserting the second gives \(w^2G = w + weG + \tfrac{U^2}{4}G\), so \(P(w)\,G = w\) with

\[
P(w) = w^2 - we - \tfrac{U^2}{4}.
\]

In Lean, `U` and `e` are real numbers and `w` is complex.

```lean
/-- The secular polynomial `w² - w e - U²/4` of a mode with band energy `e` and
interaction `U`, at complex frequency `w`. -/
def secular (U e : ℝ) (w : ℂ) : ℂ := w ^ 2 - w * e - (U : ℂ) ^ 2 / 4

/-- The Green's function `w / (w² - w e - U²/4)`. -/
def green (U e : ℝ) (w : ℂ) : ℂ := w / secular U e w
```

The quadratic formula gives the zeros of \(P\). With \(s(e)=\sqrt{e^2+U^2}\), they are \(w_\pm = (e\pm s(e))/2\), a distance \(s(e)\) apart.

```lean
/-- The distance `√(e² + U²)` between the two poles. -/
def splitting (U e : ℝ) : ℝ := Real.sqrt (e ^ 2 + U ^ 2)

/-- The upper pole `(e + √(e² + U²)) / 2`. -/
def upperPole (U e : ℝ) : ℝ := (e + splitting U e) / 2

/-- The lower pole `(e - √(e² + U²)) / 2`. -/
def lowerPole (U e : ℝ) : ℝ := (e - splitting U e) / 2
```

When \(s(e)\neq0\), the residue of \(w/P(w)\) at \(w_\pm\) is \(w_\pm/(w_\pm-w_\mp)=w_\pm/(\pm s(e))\), which gives the weights

\[
a_\pm=\tfrac12\left(1\pm \frac{e}{s(e)}\right).
\]

```lean
/-- The spectral weight `(1 + e / √(e² + U²)) / 2` of the upper pole. -/
def upperWeight (U e : ℝ) : ℝ := (1 + e / splitting U e) / 2

/-- The spectral weight `(1 - e / √(e² + U²)) / 2` of the lower pole. -/
def lowerWeight (U e : ℝ) : ℝ := (1 - e / splitting U e) / 2
```

For band energies between \(-D\) and \(D\), the candidate for the gap is \(\Delta=s(D)-D\).

```lean
/-- The gap width `√(D² + U²) - D` for band energies between `-D` and `D`. -/
def gapWidth (U D : ℝ) : ℝ := splitting U D - D
```

## The equations of motion have one solution

The elimination above gave \(G=w/P\) wherever \(P(w)\ne0\). For \(F\), multiply the second equation by \(w-e\) and use \((w-e)G=1+\tfrac U2F\) from the first:

\[
w(w-e)F=\tfrac U2+\tfrac{U^2}{4}F, \qquad\text{so}\qquad F=\frac{U/2}{P}.
\]

Conversely, for these functions

\[
(w-e)G-\tfrac U2F=\frac{w^2-we-U^2/4}{P}=1,
\]

and both sides of the second equation equal \(\tfrac U2\,w/P\). The theorem states this as an equivalence. The coefficients in its first two `linear_combination` calls are the multipliers used here.

```lean
/-- Away from the zeros of the secular polynomial, the two coupled equations of motion
for `G` and the composite-operator function `F` have exactly one solution, and its
first component is `green`. -/
theorem equations_of_motion_iff (U e : ℝ) (w G F : ℂ) (h : secular U e w ≠ 0) :
    (w * G = 1 + e * G + (U : ℂ) / 2 * F ∧ w * F = (U : ℂ) / 2 * G) ↔
      (G = green U e w ∧ F = (U : ℂ) / 2 / secular U e w) := by
  constructor
  · rintro ⟨h1, h2⟩
    -- eliminate F to find G, and G to find F
    refine ⟨(eq_div_iff h).2 ?_, (eq_div_iff h).2 ?_⟩
    · simp only [secular]
      linear_combination w * h1 + (U : ℂ) / 2 * h2
    · simp only [secular]
      linear_combination (w - e) * h2 + (U : ℂ) / 2 * h1
  · rintro ⟨rfl, rfl⟩
    have hi : (w ^ 2 - w * e - (U : ℂ) ^ 2 / 4) * (secular U e w)⁻¹ = 1 :=
      mul_inv_cancel₀ h
    simp only [green]
    constructor
    · linear_combination hi
    · ring
```

## Factorising and splitting into fractions

Since \(e^2+U^2\ge0\), the square root squares back to its argument.

```lean
/-- The square of the pole splitting is `e² + U²`. -/
theorem splitting_sq (U e : ℝ) : splitting U e ^ 2 = e ^ 2 + U ^ 2 :=
  Real.sq_sqrt (by positivity)
```

If \(U>0\), then \(e^2<e^2+U^2\), and taking roots gives \(|e|<s(e)\).

```lean
/-- For a repulsive interaction the pole splitting exceeds the modulus of the band energy. -/
theorem abs_lt_splitting {U : ℝ} (hU : 0 < U) (e : ℝ) : |e| < splitting U e := by
  refine (Real.lt_sqrt (abs_nonneg e)).2 ?_
  rw [sq_abs]
  have := pow_pos hU 2
  linarith
```

The zeros satisfy \(w_++w_-=e\) and \(w_+w_-=(e^2-s(e)^2)/4=-U^2/4\). Hence \(P(w)=(w-w_+)(w-w_-)\), for every real \(U\).

```lean
/-- The secular polynomial factorises at the upper and lower poles. -/
theorem secular_factor (U e : ℝ) (w : ℂ) :
    secular U e w = (w - upperPole U e) * (w - lowerPole U e) := by
  have hs : (splitting U e : ℂ) ^ 2 = (e : ℂ) ^ 2 + (U : ℂ) ^ 2 := by
    exact_mod_cast splitting_sq U e
  simp only [secular, upperPole, lowerPole]
  push_cast
  linear_combination (1 / 4 : ℂ) * hs
```

For \(U>0\), the bound \(|e|<s(e)\) puts \(e/s(e)\) strictly between \(-1\) and \(1\), so both weights are positive. Their sum is one by inspection. Over the common denominator \(P\), the two fractions have the numerator

\[
a_+(w-w_-)+a_-(w-w_+)=w-(a_+w_-+a_-w_+),
\]

and the bracket vanishes:

\[
a_+w_-+a_-w_+=\tfrac12\left(e-\frac{e}{s(e)}\,s(e)\right)=0 .
\]

This is `hnum` in the proof; `div_add_div` forms the common denominator and `secular_factor` identifies it with \(P\). The decomposition holds at every complex `w` other than the two poles. The poles are distinct because \(s(e)>0\), and the unit sum of the weights is the normalisation of a single electron mode.

```lean
/-- For `U > 0` the Green's function is a sum of two simple poles whose weights are
positive and add to one. -/
theorem green_two_pole {U : ℝ} (hU : 0 < U) (e : ℝ) :
    0 < upperWeight U e ∧ 0 < lowerWeight U e ∧
    upperWeight U e + lowerWeight U e = 1 ∧
    ∀ w : ℂ, w ≠ upperPole U e → w ≠ lowerPole U e →
      green U e w = upperWeight U e / (w - upperPole U e)
        + lowerWeight U e / (w - lowerPole U e) := by
  have habs := abs_lt_splitting hU e
  have hs : 0 < splitting U e := lt_of_le_of_lt (abs_nonneg e) habs
  obtain ⟨hl, hr⟩ := abs_lt.1 habs
  have h1 : e / splitting U e < 1 := (div_lt_one hs).2 hr
  have h2 : -1 < e / splitting U e := (lt_div_iff₀ hs).2 (by linarith)
  refine ⟨?_, ?_, ?_, ?_⟩
  · simp only [upperWeight]
    linarith
  · simp only [lowerWeight]
    linarith
  · simp only [upperWeight, lowerWeight]
    ring
  · intro w hu hd
    have hsC : (splitting U e : ℂ) ≠ 0 := by exact_mod_cast hs.ne'
    have hq : (e : ℂ) / (splitting U e : ℂ) * (splitting U e : ℂ) = e :=
      div_mul_cancel₀ _ hsC
    -- the numerators agree once the two fractions are combined
    have hnum : w = (upperWeight U e : ℂ) * (w - lowerPole U e)
        + (w - upperPole U e) * (lowerWeight U e : ℂ) := by
      simp only [upperWeight, lowerWeight, upperPole, lowerPole]
      push_cast
      linear_combination (-1 / 2 : ℂ) * hq
    rw [div_add_div _ _ (sub_ne_zero.2 hu) (sub_ne_zero.2 hd), ← hnum, green,
      secular_factor]
```

The condition \(U>0\) matters. For \(U=0\) and \(e=1\), the weights are \(a_+=1\) and \(a_-=0\): the function is \(w/(w^2-w)=1/(w-1)\) for \(w\neq0,1\), with one pole instead of two.

## The gap over the whole band

To bound the poles for all band energies at once, take \(a\le b\) and show \(a+s(a)\le b+s(b)\), that is, \(s(a)\le s(b)+(b-a)\). The right side is non-negative, so it suffices to compare squares:

\[
\bigl(s(b)+b-a\bigr)^2-s(a)^2=2(b-a)\bigl(b+s(b)\bigr)\ge0,
\]

because \(s(b)\ge|b|\). The product on the right is the one handed to `nlinarith`.

```lean
/-- The quantity `e + √(e² + U²)`, twice the upper pole, does not decrease as the band
energy grows. -/
theorem add_splitting_mono (U : ℝ) {a b : ℝ} (hab : a ≤ b) :
    a + splitting U a ≤ b + splitting U b := by
  have hb : |b| ≤ splitting U b :=
    Real.abs_le_sqrt (by have := sq_nonneg U; linarith)
  have hb' : 0 ≤ b + splitting U b := by
    have := neg_abs_le b
    linarith
  have h0 : 0 ≤ splitting U b := Real.sqrt_nonneg _
  have key : splitting U a ≤ splitting U b + (b - a) := by
    refine Real.sqrt_le_iff.2 ⟨by linarith, ?_⟩
    nlinarith [mul_nonneg (sub_nonneg.2 hab) hb', splitting_sq U b]
  linarith
```

Now let \(-D\le e\le D\), and note that \(s(-x)=s(x)\). Comparing \(e\) with \(-D\) bounds the upper pole; comparing \(-e\) with \(-D\) bounds the lower one:

\[
\Delta=-D+s(D)\le e+s(e)=2w_+,\qquad
\Delta\le -e+s(e)=-2w_- .
\]

So \(w_+\ge\Delta/2\) and \(w_-\le-\Delta/2\). For \(U>0\) the width is positive, since \(D\le|D|<s(D)\). In the statement, `Icc (-D) D` is the closed range of band energies, and `Ioo` is the open interval from \(-\Delta/2\) to \(\Delta/2\), which neither pole enters.

```lean
/-- For `U > 0` and every band energy in `[-D, D]`, both poles avoid the open interval
centred at zero of width `√(D² + U²) - D`, and this width is positive. -/
theorem poles_avoid_gap {U D e : ℝ} (hU : 0 < U) (he : e ∈ Icc (-D) D) :
    0 < gapWidth U D ∧
    upperPole U e ∉ Ioo (-(gapWidth U D / 2)) (gapWidth U D / 2) ∧
    lowerPole U e ∉ Ioo (-(gapWidth U D / 2)) (gapWidth U D / 2) := by
  have hneg : ∀ x : ℝ, splitting U (-x) = splitting U x := by
    intro x
    simp only [splitting, neg_sq]
  -- compare e, and then its mirror image -e, with the lower band edge
  have h1 := add_splitting_mono U he.1
  have h2 := add_splitting_mono U (neg_le_neg he.2)
  rw [hneg] at h1
  rw [hneg, hneg] at h2
  refine ⟨?_, ?_, ?_⟩
  · have h3 := abs_lt_splitting hU D
    have h4 := le_abs_self D
    simp only [gapWidth]
    linarith
  · rintro ⟨_, h⟩
    simp only [upperPole, gapWidth] at h
    linarith
  · rintro ⟨h, _⟩
    simp only [lowerPole, gapWidth] at h
    linarith
```

At the band edges the bounds become equalities: \(w_+=\Delta/2\) at \(e=-D\), and \(w_-=-\Delta/2\) at \(e=D\). If the band contains both edges, no wider open interval centred at zero is free of poles. For a flat band, \(D=0\), the poles sit at \(\pm U/2\) and the gap is \(U\).

```lean
/-- The upper pole at band energy `-D` and the lower pole at band energy `D` lie exactly
at the two ends of the gap interval. -/
theorem gap_attained (U D : ℝ) :
    upperPole U (-D) = gapWidth U D / 2 ∧ lowerPole U D = -(gapWidth U D / 2) := by
  constructor
  · simp only [upperPole, gapWidth, splitting, neg_sq]
    ring
  · simp only [lowerPole, gapWidth]
    ring

end

end HubbardTwoPole
```

In electronic-structure terms, these are the lower and upper Hubbard bands of a lattice with one half-filled orbital per site in the Hubbard-I approximation, where any \(U>0\) opens a gap. Whether the Hubbard model itself is insulating at a given \(U\) is a different question, which the closed equations do not settle.

```lean
#print axioms HubbardTwoPole.equations_of_motion_iff
-- 'HubbardTwoPole.equations_of_motion_iff' depends on axioms: [propext, Classical.choice, Quot.sound]
#print axioms HubbardTwoPole.green_two_pole
-- 'HubbardTwoPole.green_two_pole' depends on axioms: [propext, Classical.choice, Quot.sound]
#print axioms HubbardTwoPole.poles_avoid_gap
-- 'HubbardTwoPole.poles_avoid_gap' depends on axioms: [propext, Classical.choice, Quot.sound]
#print axioms HubbardTwoPole.gap_attained
-- 'HubbardTwoPole.gap_attained' depends on axioms: [propext, Classical.choice, Quot.sound]
```
